import Mathlib

/-!
# Adhesive closure of a wavy interface between elastic solids

Two frictionless, isotropic elastic half-spaces in plane strain touch along the crests of a waviness with undeformed gap 2·hh·sin²(πx/ll), amplitude hh and wavelength ll ≫ hh. Their contact modulus ee satisfies 1/ee = Σᵢ(1−νᵢ²)/Eᵢ, with Young's moduli Eᵢ and Poisson ratios νᵢ. Adhesion has zero range (JKR limit) and work ww per area. For contact strips of width 2a, t = πa/ll.

The following are taken as given. At zero applied pressure the gaps act as cracks with stress intensity factor K = (π·ee·hh/ll)·sin²t·√(ll·cot t). Contact grows while G = K²/(2·ee), the elastic cost per added contact area, is below ww. Closure is barrier-free if the maximum of G is below ww, that is, hh² < 32·ww·ll/(3√3·π²·ee). The closed state has lower energy than the unbonded state if hh² < 4·ww·ll/(π·ee).
-/

open Real

namespace AdhesiveClosureOfAWavyInterface

/-- Substituting the zero-pressure stress intensity factor into G = K²/(2·ee) gives G = (π²·ee·hh²/(2·ll))·sin³t·cos t. -/
theorem elastic_cost_per_contact_area_at_zero_pressure (t hh ll ee : ℝ) (ht : 0 < t) (hhh : 0 < hh) (hll : 0 < ll) (hee : 0 < ee)
    (hne : sin t ≠ 0) :
    (π * ee * hh / ll * (sin t) ^ 2) ^ 2 * ll * cos t / sin t / (2 * ee) = π ^ 2 * ee * hh ^ 2 / (2 * ll) * (sin t) ^ 3 * cos t := by
  field_simp

/-- The threshold on hh² for barrier-free closure, divided by the threshold on hh² from comparing the energies of the closed and unbonded states, equals 8/(3√3·π), independent of wavelength, contact modulus and work of adhesion. -/
theorem ratio_of_barrier_free_to_energy_threshold (ll ee ww : ℝ) (hll : 0 < ll) (hee : 0 < ee) (hww : 0 < ww) :
    32 * ww * ll / (3 * √3 * π ^ 2 * ee) / (4 * ww * ll / (π * ee)) = 8 / (3 * √3 * π) := by
  field_simp
  ring

end AdhesiveClosureOfAWavyInterface
